import Mathlib

/-!
# Triode current of a floating-gate transistor in the square-law model

An n-channel floating-gate transistor has source and body at 0 V and constant capacitances. The square-law model gives its triode current as b·(p·u·v − (1/2 − q)·v²). Here b is the gain factor of the device driven from the floating gate, v the drain voltage, and u the control-gate voltage minus the control-gate threshold at zero drain bias. The couplings p and q are the control-gate and drain capacitances of the floating gate, each divided by its total capacitance. Saturation starts where the gate overdrive at the drain end of the channel vanishes, at the drain voltage p·u/(1 − q), for q < 1. The dummy transistor has its floating gate tied to the control gate, so its gate coupling is 1 and its drain coupling 0. In the limiting cell without source and body coupling, k is the drain coupling and 1 − k the gate coupling.
-/

open Real

namespace TriodeCurrentOfAFloatingGate

/-- At the drain voltage where saturation starts, p·u/(1 − q), the triode expression for the drain current equals half the gain factor times the square of that voltage. -/
theorem triode_current_at_saturation_voltage (u b p q : ℝ) (hu : 0 < u) (hb : 0 < b) (hp : 0 < p) (hq : 0 < q) (hne : 1 - q ≠ 0) :
    b * (p * u * (p * u / (1 - q)) - (1 / 2 - q) * (p * u / (1 - q)) ^ 2) = b / 2 * (p * u / (1 - q)) ^ 2 := by
  field_simp
  ring

/-- The triode current of the limiting cell minus that of the dummy transistor, at the same u, v and b, is −b·k·v·(u − v). -/
theorem triode_current_limiting_cell_sub_dummy (u v b k : ℝ) (hu : 0 < u) (hv : 0 < v) (hb : 0 < b) (hk : 0 < k) :
    b * ((1 - k) * u * v - (1 / 2 - k) * v ^ 2) - b * (1 * u * v - (1 / 2 - 0) * v ^ 2) = (-b) * k * v * (u - v) := by
  ring

end TriodeCurrentOfAFloatingGate
